import Mathlib

/-!
# Aluminium loss to ammonia adducts in AlGaN growth

Aluminium and gallium precursors flow with ammonia to a growing AlGaN crystal. The ideal gas moves in steady plug flow at constant total molar flow. Aluminium is lost irreversibly at the rate k₂·c_Al·c_N per volume (c: concentrations, N: ammonia). Gallium is not lost, and the crystal captures equal fractions of both arriving metal flows.

n is the molar flow of ammonia and m that of all other gases. With ammonia in excess, at fixed pressure and temperature profile, the loss exponent is proportional to n/(n + m)².

For finite excess, b is the integral of k₂·c_N over the time travelled, with c_N computed from the inlet ammonia flow. q is the ammonia consumed per aluminium lost, times the inlet ratio of aluminium to ammonia flow. sE is the surviving aluminium fraction at b.

w is the aluminium fraction of the metal feed, and z the fraction of aluminium reaching the crystal.
-/

open Real

namespace AluminiumLossToAmmoniaAdductsIn

/-- The derivative of the flow factor n/(n + m)² of the loss exponent with respect to the ammonia flow n, at fixed flow m of the other gases, is (m − n)/(n + m)³. -/
theorem deriv_loss_exponent_factor_wrt_ammonia_flow (n m : ℝ) (hn : 0 < n) (hm : 0 < m) :
    deriv (fun n ↦ n / (n + m) ^ 2) n = (m - n) / (n + m) ^ 3 := by
  have hder : HasDerivAt (fun n ↦ n / (n + m) ^ 2) _ n :=
    (hasDerivAt_id' _).fun_div (((hasDerivAt_id' _).add_const m).fun_pow 2) (by positivity)
  rw [hder.deriv]
  field_simp
  ring

/-- The closed formula for the surviving aluminium fraction sE at finite ammonia excess satisfies the rate equation ds/db = −s(1 − q + qs). -/
theorem surviving_fraction_satisfies_rate_equation (b q sE : ℝ) (hb : 0 < b) (hq : 0 < q) (hne : 1 - q * exp ((-(1 - q)) * b) ≠ 0)
    (esE : sE = (1 - q) * exp ((-(1 - q)) * b) / (1 - q * exp ((-(1 - q)) * b))) :
    deriv (fun b ↦ (1 - q) * exp ((-(1 - q)) * b) / (1 - q * exp ((-(1 - q)) * b))) b = (-sE) * (1 - q + q * sE) := by
  subst esE
  have hder : HasDerivAt (fun b ↦ (1 - q) * exp ((-(1 - q)) * b) / (1 - q * exp ((-(1 - q)) * b))) _ b :=
    (((hasDerivAt_id' _).const_mul (-(1 - q))).exp.const_mul (1 - q)).fun_div ((((hasDerivAt_id' _).const_mul (-(1 - q))).exp.const_mul q).const_sub 1) hne
  rw [hder.deriv]
  grind

/-- The aluminium fraction of the feed exceeds that of the solid, zw/(zw + 1 − w), by w(1 − w)(1 − z)/(1 − w(1 − z)). -/
theorem feed_minus_solid_aluminium_fraction (w z : ℝ) (hw : 0 < w) (hz : 0 < z) (hne : z * w + 1 - w ≠ 0)
    (hne1 : 1 - w * (1 - z) ≠ 0) :
    w - z * w / (z * w + 1 - w) = w * (1 - w) * (1 - z) / (1 - w * (1 - z)) := by
  grind

end AluminiumLossToAmmoniaAdductsIn
